import Mathlib

/-!
# Wrong-orientation fraction of WS₂ nuclei at a step on a-plane sapphire

A rigid WS₂ nucleus touches a sapphire step over a contact length L, in one of two antiparallel orientations. The wrong orientation's free energy exceeds the right one's by es·L, so its equilibrium probability is 1/(1 + exp(es·L/th)), where th is the thermal energy k_BT. The contact grows at speed vs, so L = vs·t at time t. A wrong nucleus turns over at the rate k_W = ns·exp(−bs·L/th), where ns is the rate prefactor and bs the barrier per unit contact length. Detailed balance gives the reverse rate k_R = ns·exp(−(bs + es)·L/th). The probability pp of being wrong obeys d(pp)/dt = k_R·(1 − pp) − k_W·pp. The variable x is a dimensionless contact length: x = es·L/th in the first theorem, and x = bs·L/th in the second, where dt/dx = th/(bs·vs).
-/

open Real

namespace WrongOrientationFractionOfWsNuclei

/-- For x = es·L/th > 0, the derivative of the equilibrium wrong fraction 1/(1 + exp x) with respect to x is −exp x/(1 + exp x)². -/
theorem deriv_equilibrium_wrong_fraction (x : ℝ) (hx : 0 < x) :
    deriv (fun x ↦ 1 / (1 + exp x)) x = (-exp x) / (1 + exp x) ^ 2 := by
  have hder : HasDerivAt (fun x ↦ 1 / (1 + exp x)) _ x :=
    (hasDerivAt_const _ 1).fun_div ((hasDerivAt_id' _).exp.const_add 1) (by positivity)
  rw [hder.deriv]
  ring

/-- For positive values of all variables, the net rate k_R·(1 − pp) − k_W·pp at L = th·x/bs, multiplied by th/(bs·vs), equals Λ·[exp(−(1 + r)·x) − (exp(−x) + exp(−(1 + r)·x))·pp], where Λ = ns·th/(bs·vs) and r = es/bs. -/
theorem net_turnover_rate_in_dimensionless_form (x es th bs ns vs pp : ℝ) (hx : 0 < x) (hes : 0 < es) (hth : 0 < th) (hbs : 0 < bs)
    (hns : 0 < ns) (hvs : 0 < vs) (hpp : 0 < pp) :
    th / (bs * vs) * (ns * exp ((-(bs + es)) * (th * x / bs) / th) * (1 - pp) - ns * exp ((-bs) * (th * x / bs) / th) * pp) = ns * th / (bs * vs) * (exp ((-(1 + es / bs)) * x) - (exp (-x) + exp ((-(1 + es / bs)) * x)) * pp) := by
  field_simp
  ring

end WrongOrientationFractionOfWsNuclei
